import Mathlib

/-!
# Two-frequency phase unwrapping in a time-of-flight pixel

A continuous-wave time-of-flight pixel measures the phase lag of light returned from a target at distance d, at modulation frequencies P1·f₀ and P2·f₀. Physically P1 and P2 are coprime positive integers; the theorems treat them as positive reals. With c the speed of light and R = c/(2f₀), x = d/R is the scaled distance. The readings are φ₁ = 2π·P1·x + e1 − 2π·n1 and φ₂ = 2π·P2·x + e2 − 2π·n2, where e1, e2 are phase errors in radians and n1, n2 are wrap counts, here also taken as positive reals.

For a weighted least-squares fit, ps1 and ps2 are the readings plus trial multiples of 2π, s1 and s2 are positive phase scales, and y is a trial distance in units of R. The misfit is χ²(y) = (ps1 − 2π·P1·y)²/s1² + (ps2 − 2π·P2·y)²/s2². Write Σ² = P2²·s1² + P1²·s2² and D = P2·ps1 − P1·ps2.
-/

open Real

namespace TwoFrequencyPhaseUnwrappingInA

/-- The distance cancels from the combination (P2·φ₁ − P1·φ₂)/(2π) of the two readings. It equals the wrap label P1·n2 − P2·n1 plus the error term (P2·e1 − P1·e2)/(2π). -/
theorem reading_combination_eliminates_distance (x e1 e2 P1 P2 n1 n2 : ℝ) (hP1 : 0 < P1) (hP2 : 0 < P2) (hn1 : 0 < n1) (hn2 : 0 < n2) :
    (P2 * (2 * π * P1 * x + e1 - 2 * π * n1) - P1 * (2 * π * P2 * x + e2 - 2 * π * n2)) / (2 * π) = P1 * n2 - P2 * n1 + (P2 * e1 - P1 * e2) / (2 * π) := by
  field_simp
  ring

/-- The derivative of the misfit χ² with respect to y vanishes at the scaled distance estimate ŷ = (P1·s2²·ps1 + P2·s1²·ps2)/(2πΣ²). -/
theorem misfit_stationary_at_weighted_estimate (ps1 ps2 P1 P2 s1 s2 : ℝ) (hP1 : 0 < P1) (hP2 : 0 < P2) (hs1 : 0 < s1) (hs2 : 0 < s2) :
    1 + deriv (fun y ↦ (ps1 - 2 * π * P1 * y) ^ 2 / s1 ^ 2 + (ps2 - 2 * π * P2 * y) ^ 2 / s2 ^ 2) ((P1 * s2 ^ 2 * ps1 + P2 * s1 ^ 2 * ps2) / (2 * π * (P2 ^ 2 * s1 ^ 2 + P1 ^ 2 * s2 ^ 2))) = 1 := by
  have hder : HasDerivAt (fun y ↦ (ps1 - 2 * π * P1 * y) ^ 2 / s1 ^ 2 + (ps2 - 2 * π * P2 * y) ^ 2 / s2 ^ 2) _ ((P1 * s2 ^ 2 * ps1 + P2 * s1 ^ 2 * ps2) / (2 * π * (P2 ^ 2 * s1 ^ 2 + P1 ^ 2 * s2 ^ 2))) :=
    (((((hasDerivAt_id' _).const_mul (2 * π * P1)).const_sub ps1).fun_pow 2).div_const (s1 ^ 2)).fun_add (((((hasDerivAt_id' _).const_mul (2 * π * P2)).const_sub ps2).fun_pow 2).div_const (s2 ^ 2))
  rw [hder.deriv]
  field_simp
  ring

/-- At the estimate ŷ, the phase residual ps1 − 2π·P1·ŷ of the first frequency equals P2·s1²·D/Σ². -/
theorem first_phase_residual_at_weighted_estimate (ps1 ps2 P1 P2 s1 s2 : ℝ) (hP1 : 0 < P1) (hP2 : 0 < P2) (hs1 : 0 < s1) (hs2 : 0 < s2) :
    ps1 - 2 * π * P1 * ((P1 * s2 ^ 2 * ps1 + P2 * s1 ^ 2 * ps2) / (2 * π * (P2 ^ 2 * s1 ^ 2 + P1 ^ 2 * s2 ^ 2))) = P2 * s1 ^ 2 * (P2 * ps1 - P1 * ps2) / (P2 ^ 2 * s1 ^ 2 + P1 ^ 2 * s2 ^ 2) := by
  field_simp
  ring

/-- At the estimate ŷ, the phase residual ps2 − 2π·P2·ŷ of the second frequency equals −P1·s2²·D/Σ². -/
theorem second_phase_residual_at_weighted_estimate (ps1 ps2 P1 P2 s1 s2 : ℝ) (hP1 : 0 < P1) (hP2 : 0 < P2) (hs1 : 0 < s1) (hs2 : 0 < s2) :
    ps2 - 2 * π * P2 * ((P1 * s2 ^ 2 * ps1 + P2 * s1 ^ 2 * ps2) / (2 * π * (P2 ^ 2 * s1 ^ 2 + P1 ^ 2 * s2 ^ 2))) = (-P1) * s2 ^ 2 * (P2 * ps1 - P1 * ps2) / (P2 ^ 2 * s1 ^ 2 + P1 ^ 2 * s2 ^ 2) := by
  field_simp
  ring

end TwoFrequencyPhaseUnwrappingInA
